import Mathlib

/-!
# Three-centre bond index: an identity behind its bound, and its change from chain to ring

Three orthonormal orbitals on centres a, b, c hold two or four electrons in a closed-shell determinant with spin-summed density matrix P. The three-centre bond index is I = P_ab·P_bc·P_ca.

For two electrons, x, y and 1 − x − y are the weights (squared moduli of the coefficients) of the normalised filled orbital on a, b and c, and I = 8xy(1 − x − y).

In the Hückel model with equal Coulomb integrals α and resonance integrals H_ab = H_bc = β < 0, H_ac = λβ, the parameter λ runs from 0 (open chain) to 1 (ring). The lowest orbital has energy α + εβ with ε = (λ + √(λ² + 8))/2, and q = ε² rises from 2 to 4. The ground-state index is 4q²/(q + 2)³ for two electrons and, for λ < 1, −8q/(q + 2)³ for four. These expressions are taken as given.
-/

open Real

namespace ThreeCentreBondIndexAnIdentity

/-- For positive orbital weights x and y, and with z = 1 − x − y, the difference 1/27 − xyz equals (1 − 3x)²(4 − 3x)/108 + x(y − z)²/4. The product xyz is one eighth of the two-electron index. -/
theorem one_27th_minus_weight_product_eq_weighted_squares (x y : ℝ) (hx : 0 < x) (hy : 0 < y) :
    1 / 27 - x * y * (1 - x - y) = (1 - 3 * x) ^ 2 * (4 - 3 * x) / 108 + x * (y - (1 - x - y)) ^ 2 / 4 := by
  ring

/-- For q > 0, the derivative of the two-electron index 4q²/(q + 2)³ with respect to q is 4q(4 − q)/(q + 2)⁴. -/
theorem deriv_two_electron_index (q : ℝ) (hq : 0 < q) :
    deriv (fun q ↦ 4 * q ^ 2 / (q + 2) ^ 3) q = 4 * q * (4 - q) / (q + 2) ^ 4 := by
  have hder : HasDerivAt (fun q ↦ 4 * q ^ 2 / (q + 2) ^ 3) _ q :=
    (((hasDerivAt_id' _).fun_pow 2).const_mul 4).fun_div (((hasDerivAt_id' _).add_const 2).fun_pow 3) (by positivity)
  rw [hder.deriv]
  field_simp
  ring

/-- For q > 0, the derivative with respect to q of 8q/(q + 2)³, the expression for the magnitude of the four-electron index, is 16(1 − q)/(q + 2)⁴. -/
theorem deriv_four_electron_index_magnitude (q : ℝ) (hq : 0 < q) :
    deriv (fun q ↦ 8 * q / (q + 2) ^ 3) q = 16 * (1 - q) / (q + 2) ^ 4 := by
  have hder : HasDerivAt (fun q ↦ 8 * q / (q + 2) ^ 3) _ q :=
    ((hasDerivAt_id' _).const_mul 8).fun_div (((hasDerivAt_id' _).add_const 2).fun_pow 3) (by positivity)
  rw [hder.deriv]
  field_simp
  ring

end ThreeCentreBondIndexAnIdentity
